import Mathlib

/-!
# Catalyst and urea profiles at a silicon wafer in an autocatalytic etching bath

Nitrous acid, the autocatalyst of silicon etching, diffuses through a steady liquid layer on a flat wafer and is scavenged by urea. Its concentration is zero at the outer edge of the layer. b is the layer thickness divided by the decay length √(D/k), with D the catalyst diffusivity and k its decay constant at the bulk urea concentration. ct is coth b.

The catalyst profile sinh(b − z)/sinh b is for constant urea and is relative to the value at the wafer; here z is the distance from the wafer in decay lengths. In the urea profile, z is the distance from the outer edge in decay lengths, so the wafer is at z = b. That profile is the fractional urea depletion to first order in the catalyst concentration at the wafer, up to a constant factor.
-/

open Real

namespace CatalystAndUreaProfilesAtA

/-- The relative catalyst concentration falls with distance from the wafer, in decay lengths, at the initial rate coth b. -/
theorem neg_catalyst_slope_at_wafer_eq_coth (b ct : ℝ) (hb : 0 < b) (ect : ct = cosh b / sinh b) :
    -deriv (fun z ↦ sinh (b - z) / sinh b) 0 = ct := by
  subst ect
  have hder : HasDerivAt (fun z ↦ sinh (b - z) / sinh b) _ 0 :=
    ((hasDerivAt_id' _).const_sub b).sinh.div_const (sinh b)
  rw [hder.deriv]
  ring

/-- The first-order urea depletion profile has zero slope at the wafer. -/
theorem urea_depletion_slope_at_wafer_eq_zero (b : ℝ) (hb : 0 < b) :
    deriv (fun z ↦ cosh b / sinh b * z - sinh z / sinh b) b = 0 := by
  have hder : HasDerivAt (fun z ↦ cosh b / sinh b * z - sinh z / sinh b) _ b :=
    ((hasDerivAt_id' _).const_mul (cosh b / sinh b)).fun_sub ((hasDerivAt_id' _).sinh.div_const (sinh b))
  rw [hder.deriv]
  ring

end CatalystAndUreaProfilesAtA
